import Mathlib

/-!
# Current in a top-contacted source-drain pillar: two steps toward its added resistance

A uniform drain pillar of resistance R_p, contacted on top and insulated below, is fed from the side by an ohmic channel whose conductance is spread evenly over the height. The device is mirror-symmetric, the current steady, and each pillar cross-section equipotential. R_h is the half-channel resistance, x = √(R_p/R_h), and s is the height above the bottom divided by the pillar height. The upward pillar current, as a fraction of the total current, obeys f″ = x²f (primes mean d/ds) with f(0) = 0 and f(1) = 1, so f(s) = sinh(xs)/sinh x.

The resistance from the channel's middle plane to the contact is R_h f′(1). The pillar therefore adds R_h(x coth x − 1) = R_p Σ 2/(a + w), summed over n ≥ 1, where a = n²π² and w = x² = R_p/R_h. The theorems prove one calculus step and one algebra step of this derivation.
-/

open Real

namespace CurrentInATopContactedSource

/-- For x > 0, the current profile f(s) = sinh(xs)/sinh x has derivative x/tanh x with respect to s at s = 1. This is the scaled current injection f′(1) at the top of the pillar. -/
theorem scaled_injection_at_top_eq_x_coth_x (x : ℝ) (hx : 0 < x) :
    deriv (fun s ↦ sinh (x * s) / sinh x) 1 = x / tanh x := by
  have hder : HasDerivAt (fun s ↦ sinh (x * s) / sinh x) _ 1 :=
    ((hasDerivAt_id' _).const_mul x).sinh.div_const (sinh x)
  rw [hder.deriv]
  rw [Real.tanh_eq_sinh_div_cosh]
  field_simp

/-- For positive a and w, the factor 1/(a + w) in a term of the resistance sum equals its first-order expansion in the resistance ratio w, 1/a − w/a², plus the exact remainder w²/(a²(a + w)). -/
theorem partial_fraction_term_first_order_with_remainder (w a : ℝ) (hw : 0 < w) (ha : 0 < a) :
    1 / (a + w) = 1 / a - w / a ^ 2 + w ^ 2 / (a ^ 2 * (a + w)) := by
  field_simp
  ring

end CurrentInATopContactedSource
